import Mathlib

/-!
# Current, potential and resistance of a finite-length contact in the transfer-length method

A steady current I0 passes from a thin ohmic strip of width Ws and sheet resistance Rs into an equipotential metal contact that covers the full width and has length Ls along the strip. The interface is linear and uniform, with specific contact resistivity rs = Rs·lt², where lt is the transfer length. Nothing varies across the width. At distance x from the front edge, where the current arrives, the sheet current is Ix = I0·sinh((Ls − x)/lt)/sinh(Ls/lt), and the sheet potential relative to the metal is Vx = I0·(Rs·lt/Ws)·cosh((Ls − x)/lt)/sinh(Ls/lt). These profiles are taken as given. Rcs is the resistance of one contact.

In the last theorem the sheet resistance is Rk under the contact and Rs outside it, so the contact resistivity is Rk·lt². The apparent resistivity, given by the long-contact formula, is (contact resistance × Ws)²/Rs.
-/

open Real

namespace CurrentPotentialAndResistanceOfA

/-- The potential and current profiles under the contact satisfy Ohm's law in the sheet: the derivative of the potential with respect to x is −Rs·Ix/Ws. -/
theorem potential_profile_satisfies_ohms_law (x Ls lt Rs Ws I0 Ix : ℝ) (hx : 0 < x) (hLs : 0 < Ls) (hlt : 0 < lt) (hRs : 0 < Rs)
    (hWs : 0 < Ws) (hI0 : 0 < I0) (eIx : Ix = I0 * sinh ((Ls - x) / lt) / sinh (Ls / lt)) :
    deriv (fun x ↦ I0 * (Rs * lt / Ws) * cosh ((Ls - x) / lt) / sinh (Ls / lt)) x = (-Rs) * Ix / Ws := by
  subst eIx
  have hder : HasDerivAt (fun x ↦ I0 * (Rs * lt / Ws) * cosh ((Ls - x) / lt) / sinh (Ls / lt)) _ x :=
    ((((hasDerivAt_id' _).const_sub Ls).div_const lt).cosh.const_mul (I0 * (Rs * lt / Ws))).div_const (sinh (Ls / lt))
  rw [hder.deriv]
  field_simp

/-- With rs = Rs·lt², the derivative of the sheet current with respect to x is −Ws·Vx/rs, which is minus the current per unit length that crosses the interface into the metal. -/
theorem current_profile_satisfies_charge_conservation (x Ls lt Rs Ws I0 Vx rs : ℝ) (hx : 0 < x) (hLs : 0 < Ls) (hlt : 0 < lt) (hRs : 0 < Rs)
    (hWs : 0 < Ws) (hI0 : 0 < I0)
    (eVx : Vx = I0 * (Rs * lt / Ws) * cosh ((Ls - x) / lt) / sinh (Ls / lt))
    (ers : rs = Rs * lt ^ 2) :
    deriv (fun x ↦ I0 * sinh ((Ls - x) / lt) / sinh (Ls / lt)) x = (-Ws) * Vx / rs := by
  subst ers eVx
  have hder : HasDerivAt (fun x ↦ I0 * sinh ((Ls - x) / lt) / sinh (Ls / lt)) _ x :=
    ((((hasDerivAt_id' _).const_sub Ls).div_const lt).sinh.const_mul I0).div_const (sinh (Ls / lt))
  rw [hder.deriv]
  field_simp

/-- At the front edge, x = 0, the current profile equals the total current I0. -/
theorem sheet_current_at_front_edge_eq_total_current (Ls lt I0 : ℝ) (hLs : 0 < Ls) (hlt : 0 < lt) (hI0 : 0 < I0) :
    I0 * sinh ((Ls - 0) / lt) / sinh (Ls / lt) = I0 := by
  field_simp
  ring

/-- The potential at the front edge divided by I0 equals the contact resistance Rcs = (Rs·lt/Ws)·coth(Ls/lt). -/
theorem front_edge_potential_div_current_eq_contact_resistance (Ls lt Rs Ws I0 Rcs : ℝ) (hLs : 0 < Ls) (hlt : 0 < lt) (hRs : 0 < Rs) (hWs : 0 < Ws)
    (hI0 : 0 < I0) (eRcs : Rcs = Rs * lt / Ws / tanh (Ls / lt)) :
    I0 * (Rs * lt / Ws) * cosh ((Ls - 0) / lt) / sinh (Ls / lt) / I0 = Rcs := by
  subst eRcs
  simp only [Real.sinh_eq, Real.cosh_eq, Real.tanh_eq_sinh_div_cosh]
  field_simp
  ring

/-- The contact resistance equals the contact resistivity divided by the contact area, rs/(Ws·Ls), times u·coth u, where u = Ls/lt. -/
theorem contact_resistance_eq_resistivity_over_area_mul_u_coth_u (Ls lt Rs Ws Rcs rs : ℝ) (hLs : 0 < Ls) (hlt : 0 < lt) (hRs : 0 < Rs) (hWs : 0 < Ws)
    (eRcs : Rcs = Rs * lt / Ws / tanh (Ls / lt)) (ers : rs = Rs * lt ^ 2) :
    Rcs = rs / (Ws * Ls) * (Ls / lt) / tanh (Ls / lt) := by
  subst ers eRcs
  field_simp

/-- With sheet resistance Rk under the contact, the apparent resistivity (Rk·lt·coth(Ls/lt))²/Rs equals the contact resistivity Rk·lt² times (Rk/Rs)·coth²(Ls/lt). -/
theorem apparent_resistivity_with_different_sheet_resistance_under_contact (Ls lt Rs Rk : ℝ) (hLs : 0 < Ls) (hlt : 0 < lt) (hRs : 0 < Rs) (hRk : 0 < Rk) :
    (Rk * lt / tanh (Ls / lt)) ^ 2 / Rs = Rk * lt ^ 2 * (Rk / Rs) / (tanh (Ls / lt)) ^ 2 := by
  ring

end CurrentPotentialAndResistanceOfA
